import Mathlib

/-!
# Phosphorus incorporation in polysilicon deposition

During polysilicon deposition, phosphine at partial pressure p adsorbs on single free surface sites, and phosphorus desorbs in a first-order step. With burial in the film neglected, the steady-state coverage is th = u/(1 + u), where u = Kp and K is the ratio of the adsorption to the desorption rate constant. Film concentration is proportional to th and growth rate to (1 − th)ⁿ, so the incorporated phosphorus flux is proportional to th(1 − th)ⁿ. It peaks at p* = 1/(nK), and x = p/p*.

For ideal-gas impingement and Arrhenius desorption, K = a(1/√y)exp(b/y). Here y is the absolute temperature, b = E_d/k_B is the desorption energy over the Boltzmann constant, and a = s₀/(νN_s√(2πmk_B)), with sticking factor s₀, desorption prefactor ν, site density N_s and phosphine molecular mass m, all constant.
-/

open Real

namespace PhosphorusIncorporationInPolysiliconDeposition

/-- When the product of adsorption constant and phosphine pressure is 1/n, the phosphorus coverage is 1/(n + 1). -/
theorem coverage_at_optimum_pressure (n : ℝ) (hn : 0 < n) :
    1 / n / (1 + 1 / n) = 1 / (n + 1) := by
  field_simp

/-- The logarithmic slope of the phosphorus coverage with respect to u, the phosphine pressure times the adsorption constant, equals the fraction of free sites. -/
theorem log_slope_of_coverage_eq_free_site_fraction (u th : ℝ) (hu : 0 < u) (eth : th = u / (1 + u)) :
    u * deriv (fun u ↦ log (u / (1 + u))) u = 1 - th := by
  subst eth
  have hder : HasDerivAt (fun u ↦ log (u / (1 + u))) _ u :=
    ((hasDerivAt_id' _).fun_div ((hasDerivAt_id' _).const_add 1) (by positivity)).log (by positivity)
  rw [hder.deriv]
  field_simp

/-- The derivative of ln K with respect to the temperature y is −(1/y)(1/2 + b/y). -/
theorem temperature_deriv_of_log_adsorption_constant (a b y : ℝ) (ha : 0 < a) (hb : 0 < b) (hy : 0 < y) :
    deriv (fun y ↦ log (a * (1 / √y) * exp (b / y))) y = (-(1 / y)) * (1 / 2 + b / y) := by
  have hder : HasDerivAt (fun y ↦ log (a * (1 / √y) * exp (b / y))) _ y :=
    ((((hasDerivAt_const _ 1).fun_div ((hasDerivAt_id' _).sqrt (by positivity)) (by positivity)).const_mul a).fun_mul ((hasDerivAt_const _ b).fun_div (hasDerivAt_id' _) (by positivity)).exp).log (by positivity)
  rw [hder.deriv]
  field_simp
  rw [Real.sq_sqrt (by positivity)]
  ring

/-- For n = 2, the flux is half its maximum where (2 + x)³ − 54x vanishes. This cubic factors into x − 4 and x² + 10x − 2. -/
theorem half_maximum_flux_cubic_factorization (x : ℝ) (hx : 0 < x) :
    (2 + x) ^ 3 - 54 * x = (x - 4) * (x ^ 2 + 10 * x - 2) := by
  ring

end PhosphorusIncorporationInPolysiliconDeposition
